import Mathlib

/-!
# Variance of a rough edge's position averaged over a window

The displacement of a rough edge is a zero-mean stationary random function with variance σ² and covariance σ²·exp(−|y − y′|/xs) between points y and y′ along the edge, where xs is the correlation length. A measurement averages the displacement uniformly over a window of length Ls. With u = Ls/xs, integrating the covariance over the window gives the variance of this average as σ²·f, where f = 2(u − 1 + exp(−u))/u². The theorems take this expression for f as their starting point.

Overlay is the difference between the mean edge positions of two independent layers, less the design offset. With N independent edges per layer, all sharing σ and xs, its variance is 2σ²·f/N. At fixed σ, xs and total edge length N·Ls, this variance is proportional to u·f.
-/

open Real

namespace VarianceOfARoughEdgeS

/-- For positive window length Ls and correlation length xs, the variance ratio f = 2(u − 1 + exp(−u))/u² at u = Ls/xs equals (2·xs/Ls)·[1 − (xs/Ls)(1 − exp(−Ls/xs))]. -/
theorem variance_ratio_in_terms_of_window_and_correlation_length (Ls xs : ℝ) (hLs : 0 < Ls) (hxs : 0 < xs) :
    2 * (Ls / xs - 1 + exp (-(Ls / xs))) / (Ls / xs) ^ 2 = 2 * xs / Ls * (1 - xs / Ls * (1 - exp ((-Ls) / xs))) := by
  field_simp
  ring

/-- For every u > 0, the variance ratio f minus its long-window approximation 2/u − 2/u² is exactly 2·exp(−u)/u². -/
theorem long_window_approximation_remainder (u f : ℝ) (hu : 0 < u) (ef : f = 2 * (u - 1 + exp (-u)) / u ^ 2) :
    f - (2 / u - 2 / u ^ 2) = 2 * exp (-u) / u ^ 2 := by
  subst ef
  field_simp
  ring

/-- For u > 0, the derivative with respect to u of u·f(u), the scaled window length times the variance ratio, is 2[1 − (1 + u)·exp(−u)]/u². -/
theorem deriv_of_scaled_window_length_times_variance_ratio (u : ℝ) (hu : 0 < u) :
    deriv (fun u ↦ u * (2 * (u - 1 + exp (-u)) / u ^ 2)) u = 2 * (1 - (1 + u) * exp (-u)) / u ^ 2 := by
  have hder : HasDerivAt (fun u ↦ u * (2 * (u - 1 + exp (-u)) / u ^ 2)) _ u :=
    (hasDerivAt_id' _).fun_mul (((((hasDerivAt_id' _).sub_const 1).fun_add (hasDerivAt_id' _).fun_neg.exp).const_mul 2).fun_div ((hasDerivAt_id' _).fun_pow 2) (by positivity))
  rw [hder.deriv]
  field_simp
  ring

end VarianceOfARoughEdgeS
